import Mathlib

/-!
# Cancelling a scaling error in wafer bonding by bowing the chucks

Chucks bend two thin, flat, linearly elastic wafers of radius Rs and thicknesses ha (lower) and hb (upper), without in-plane force, into the dome w(r) = −kr²/2 before bonding. Here r is distance from the axis, k curvature and z height above a wafer's mid-plane. Normals stay straight and perpendicular, moving points radially by −z·dw/dr; ua and ub are these displacements at the lower and upper wafers' bonding faces. Unloaded, the upper pattern is too large by the fraction sc; bending enlarges the lower pattern relative to it by mis = k(ha+hb)/2. The bow is the centre's height above the rim; bsym is the bow cancelling sc. The symbol ratio is the lower bonding face's stretch factor over the upper's. Taken as given are an isotropic plate's von Kármán radial mid-plane displacement v(r) = k²r[(1−nu)Rs²−(3−nu)r²]/16 (nu: Poisson ratio) and the released pair's curvature and strain for equal moduli.
-/

open Real

namespace CancellingAScalingErrorInWafer

/-- On the dome w(r) = −kr²/2, the radial displacement −z·dw/dr of a point at height z above the mid-plane equals k·z·r. -/
theorem radial_displacement_from_bending (r k z : ℝ) (hr : 0 < r) (hk : 0 < k) :
    (-z) * deriv (fun r ↦ (-k) * r ^ 2 / 2) r = k * z * r := by
  have hder : HasDerivAt (fun r ↦ (-k) * r ^ 2 / 2) _ r :=
    (((hasDerivAt_id' _).fun_pow 2).const_mul (-k)).div_const 2
  rw [hder.deriv]
  ring

/-- With ua the radial displacement of the lower wafer's top face and ub that of the upper wafer's bottom face, the overlay error sc·r + ub − ua equals (sc − k(ha+hb)/2)·r. -/
theorem overlay_error_of_bowed_wafers (r k ha hb sc ua ub : ℝ) (hr : 0 < r) (hk : 0 < k) (hha : 0 < ha) (hhb : 0 < hb)
    (hsc : 0 < sc) (eua : ua = (-(ha / 2)) * deriv (fun r ↦ (-k) * r ^ 2 / 2) r)
    (eub : ub = hb / 2 * deriv (fun r ↦ (-k) * r ^ 2 / 2) r) :
    sc * r + ub - ua = (sc - k * (ha + hb) / 2) * r := by
  subst eub eua
  have hder : HasDerivAt (fun r ↦ (-k) * r ^ 2 / 2) _ r :=
    (((hasDerivAt_id' _).fun_pow 2).const_mul (-k)).div_const 2
  rw [hder.deriv]
  ring

/-- For an interface arc of radius 1/k and concentric mid-lines that keep their lengths, the stretch ratio of the bonding faces is taken as (1/k + hb/2)/(1/k − ha/2). It equals 1 + mis/(1 − k·ha/2), where mis = k(ha+hb)/2. -/
theorem face_stretch_ratio_for_concentric_arcs (k ha hb ratio : ℝ) (hk : 0 < k) (hha : 0 < ha) (hhb : 0 < hb) (hne : 1 / k - ha / 2 ≠ 0)
    (hne1 : 1 - k * ha / 2 ≠ 0) (eratio : ratio = (1 / k + hb / 2) / (1 / k - ha / 2)) :
    ratio = 1 + k * (ha + hb) / 2 / (1 - k * ha / 2) := by
  subst eratio
  grind

/-- The bow w(0) − w(Rs) of the dome equals k·Rs²/2. -/
theorem bow_of_parabolic_dome (k Rs : ℝ) (hk : 0 < k) (hRs : 0 < Rs) :
    (-k) * 0 ^ 2 / 2 - (-k) * Rs ^ 2 / 2 = k * Rs ^ 2 / 2 := by
  ring

/-- At the rim, the given mid-plane displacement v(Rs) equals −b²/(2·Rs), where b = k·Rs²/2 is the bow. -/
theorem midplane_rim_displacement_in_terms_of_bow (k Rs nu : ℝ) (hk : 0 < k) (hRs : 0 < Rs) (hnu : 0 < nu) :
    k ^ 2 * Rs * ((1 - nu) * Rs ^ 2 - (3 - nu) * Rs ^ 2) / 16 = (-(k * Rs ^ 2 / 2) ^ 2) / (2 * Rs) := by
  field_simp
  ring

/-- At the curvature k = 2·sc/(ha+hb), the inward mid-plane displacement −v(Rs) divided by the uncorrected rim error sc·Rs equals bsym/(2(ha+hb)), where bsym = sc·Rs²/(ha+hb). -/
theorem midplane_rim_shift_over_rim_error_at_cancelling_bow (ha hb Rs sc nu bsym : ℝ) (hha : 0 < ha) (hhb : 0 < hb) (hRs : 0 < Rs) (hsc : 0 < sc)
    (hnu : 0 < nu) (ebsym : bsym = sc * Rs ^ 2 / (ha + hb)) :
    (-((2 * sc / (ha + hb)) ^ 2 * Rs * ((1 - nu) * Rs ^ 2 - (3 - nu) * Rs ^ 2) / 16)) / (sc * Rs) = bsym / (2 * (ha + hb)) := by
  subst ebsym
  field_simp
  ring

/-- The given curvature 6·mis·ha·hb/(ha+hb)³ of the released pair, with mis = k(ha+hb)/2, is the fraction 3·ha·hb/(ha+hb)² of the chuck curvature k. -/
theorem fraction_of_curvature_kept_after_release (k ha hb : ℝ) (hk : 0 < k) (hha : 0 < ha) (hhb : 0 < hb) :
    6 * (k * (ha + hb) / 2) * ha * hb / (ha + hb) ^ 3 / k = 3 * ha * hb / (ha + hb) ^ 2 := by
  field_simp
  ring

/-- The given strain mis·hb·(4ha² − ha·hb + hb²)/(ha+hb)³ of the lower wafer's bonding face after release equals mis/2 when hb = ha. -/
theorem lower_face_strain_after_release_for_equal_wafers (ha mis : ℝ) (hha : 0 < ha) (hmis : 0 < mis) :
    mis * ha * (4 * ha ^ 2 - ha * ha + ha ^ 2) / (ha + ha) ^ 3 = mis / 2 := by
  field_simp
  ring

end CancellingAScalingErrorInWafer
